import Mathlib

/-!
# The inverse-voltage law of a magnetron discharge with sheath and Ohmic heating

In a steady direct-current magnetron discharge at voltage V, electrons heated in the cathode sheath or Ohmically in the adjoining ionisation region create ion–electron pairs in that region. The two yields add. The ion balance, taken as given, reads 1/V = bs·[gs·(1−qs)/wh + qs·f·(1+gs)/wc], where f = (gs+ss/bs)/(1+gs) is the potential-averaged electron share of the region's current.

Here gs is the net number of electrons emitted per ion reaching the cathode, bs the fraction of ions returning to the cathode, qs the fraction of V falling across the region, us = qs·V that drop, and ss the mean fraction of it traversed by electrons born in the region. The pair costs wh and wc are the energies spent per pair by sheath-heated and bulk electrons, divided by the elementary charge. For fixed us, v1s stands for us·(1−wh/wc) and ks for wh·(1−ss·us/wc)/bs.
-/

open Real

namespace TheInverseVoltageLawOfA

/-- With the electron share f inserted, the ion-balance expression for 1/V equals A + B·gs, where A = qs·ss/wc and B = bs·((1−qs)/wh + qs/wc). The intercept A contains neither the sheath pair cost wh nor the ion return fraction bs. -/
theorem inverse_voltage_linear_in_emission_yield (bs qs ss gs wh wc : ℝ) (hbs : 0 < bs) (hqs : 0 < qs) (hss : 0 < ss) (hgs : 0 < gs)
    (hwh : 0 < wh) (hwc : 0 < wc) :
    bs * (gs * (1 - qs) / wh + qs * ((gs + ss / bs) / (1 + gs)) * (1 + gs) / wc) = qs * ss / wc + gs * bs * ((1 - qs) / wh + qs / wc) := by
  field_simp
  ring

/-- At fixed bs, qs, ss and pair costs, the derivative of the ion-balance expression for 1/V with respect to the emission yield gs is B = bs·((1−qs)/wh + qs/wc). -/
theorem slope_of_inverse_voltage_at_fixed_voltage_fraction (bs qs ss gs wh wc : ℝ) (hbs : 0 < bs) (hqs : 0 < qs) (hss : 0 < ss) (hgs : 0 < gs)
    (hwh : 0 < wh) (hwc : 0 < wc) :
    deriv (fun gs ↦ bs * (gs * (1 - qs) / wh + qs * ((gs + ss / bs) / (1 + gs)) * (1 + gs) / wc)) gs = bs * ((1 - qs) / wh + qs / wc) := by
  have hder : HasDerivAt (fun gs ↦ bs * (gs * (1 - qs) / wh + qs * ((gs + ss / bs) / (1 + gs)) * (1 + gs) / wc)) _ gs :=
    ((((hasDerivAt_id' _).mul_const (1 - qs)).div_const wh).fun_add ((((((hasDerivAt_id' _).add_const (ss / bs)).fun_div ((hasDerivAt_id' _).const_add 1) (by positivity)).const_mul qs).fun_mul ((hasDerivAt_id' _).const_add 1)).div_const wc)).const_mul bs
  rw [hder.deriv]
  field_simp
  ring

/-- Let κ = qs·wh/((1−qs)·wc + qs·wh), the Ohmic term's share of the slope B. If this denominator is nonzero, the difference qs − κ equals qs·(1−qs)·(wc−wh) divided by the same denominator. -/
theorem voltage_fraction_minus_ohmic_share_of_slope (qs wh wc : ℝ) (hqs : 0 < qs) (hwh : 0 < wh) (hwc : 0 < wc)
    (hne : (1 - qs) * wc + qs * wh ≠ 0) :
    qs - qs * wh / ((1 - qs) * wc + qs * wh) = qs * (1 - qs) * (wc - wh) / ((1 - qs) * wc + qs * wh) := by
  field_simp
  ring

/-- For a given drop us across the ionisation region, the voltage V = us·(1−wh/wc) + wh·(1−ss·us/wc)/(bs·gs) satisfies the ion balance in the form bs·gs·(V−us)/wh + us·(ss+bs·gs)/wc = 1. -/
theorem fixed_drop_voltage_satisfies_ion_balance (bs ss gs wh wc us : ℝ) (hbs : 0 < bs) (hss : 0 < ss) (hgs : 0 < gs) (hwh : 0 < wh)
    (hwc : 0 < wc) (hus : 0 < us) :
    bs * gs * (us * (1 - wh / wc) + wh * (1 - ss * us / wc) / (bs * gs) - us) / wh + us * (ss + bs * gs) / wc = 1 := by
  field_simp
  ring

/-- For the fixed-drop voltage V = v1s + ks/gs with positive constants v1s and ks, the tangent to the curve of 1/V against gs at a positive emission yield meets the axis gs = 0 at 1/V − gs·d(1/V)/d(gs) = v1s/V². -/
theorem tangent_intercept_of_inverse_voltage_at_fixed_drop (gs v1s ks : ℝ) (hgs : 0 < gs) (hv1s : 0 < v1s) (hks : 0 < ks) :
    1 / (v1s + ks / gs) - gs * deriv (fun gs ↦ 1 / (v1s + ks / gs)) gs = v1s / (v1s + ks / gs) ^ 2 := by
  have hder : HasDerivAt (fun gs ↦ 1 / (v1s + ks / gs)) _ gs :=
    (hasDerivAt_const _ 1).fun_div (((hasDerivAt_const _ ks).fun_div (hasDerivAt_id' _) (by positivity)).const_add v1s) (by positivity)
  rw [hder.deriv]
  field_simp
  ring

end TheInverseVoltageLawOfA
